import Mathlib

/-!
# Local slope and tangent intercept of an emission Arrhenius plot

A deep centre in a semiconductor emits an electron into a parabolic conduction band with non-degenerate electrons. Raising the electron from the centre to the band edge changes the enthalpy by H0 + Cp·(T − T0) and the entropy by S0 + Cp·ln(T/T0). H0 and S0 are the values at the reference temperature T0, and Cp is the constant heat capacity difference. The temperature T is written tt as a variable and Tx at the plot position x = 1/(kk·T), where kk is Boltzmann's constant; Hx and Sx are the enthalpy and entropy changes at Tx. The capture cross section is s8·exp(−B·x), with capture barrier B. The mean thermal electron speed times the effective density of states is gm·T². The plotted quantity yx is ln(emission rate/T²), with numerical values in fixed units.
-/

open Real

namespace LocalSlopeAndTangentInterceptOf

/-- For a constant heat capacity difference, minus the temperature derivative of the Gibbs energy change of emission equals the entropy change at that temperature. -/
theorem neg_temperature_deriv_of_gibbs_energy_eq_entropy (H0 S0 Cp T0 tt : ℝ) (hH0 : 0 < H0) (hS0 : 0 < S0) (hCp : 0 < Cp) (hT0 : 0 < T0)
    (htt : 0 < tt) :
    -deriv (fun tt ↦ H0 + Cp * (tt - T0) - tt * (S0 + Cp * log (tt / T0))) tt = S0 + Cp * log (tt / T0) := by
  have hder : HasDerivAt (fun tt ↦ H0 + Cp * (tt - T0) - tt * (S0 + Cp * log (tt / T0))) _ tt :=
    ((((hasDerivAt_id' _).sub_const T0).const_mul Cp).const_add H0).fun_sub ((hasDerivAt_id' _).fun_mul (((((hasDerivAt_id' _).div_const T0).log (by positivity)).const_mul Cp).const_add S0))
  rw [hder.deriv]
  field_simp
  ring

/-- The local slope of ln(emission rate/T²) against 1/(kk·T) is minus the sum of the enthalpy change at that temperature and the capture barrier. -/
theorem arrhenius_slope_eq_neg_enthalpy_add_barrier (x kk H0 S0 Cp T0 B s8 gm Tx Hx : ℝ) (hx : 0 < x) (hkk : 0 < kk) (hH0 : 0 < H0)
    (hS0 : 0 < S0) (hCp : 0 < Cp) (hT0 : 0 < T0) (hB : 0 < B) (hs8 : 0 < s8) (hgm : 0 < gm)
    (eTx : Tx = 1 / (kk * x)) (eHx : Hx = H0 + Cp * (Tx - T0)) :
    deriv (fun x ↦ log (gm * s8) - x * (H0 + Cp * (1 / (kk * x) - T0) - 1 / (kk * x) * (S0 + Cp * log (1 / (kk * x) / T0)) + B)) x = -(Hx + B) := by
  subst eHx eTx
  have hder : HasDerivAt (fun x ↦ log (gm * s8) - x * (H0 + Cp * (1 / (kk * x) - T0) - 1 / (kk * x) * (S0 + Cp * log (1 / (kk * x) / T0)) + B)) _ x :=
    ((hasDerivAt_id' _).fun_mul (((((((hasDerivAt_const _ 1).fun_div ((hasDerivAt_id' _).const_mul kk) (by positivity)).sub_const T0).const_mul Cp).const_add H0).fun_sub (((hasDerivAt_const _ 1).fun_div ((hasDerivAt_id' _).const_mul kk) (by positivity)).fun_mul ((((((hasDerivAt_const _ 1).fun_div ((hasDerivAt_id' _).const_mul kk) (by positivity)).div_const T0).log (by positivity)).const_mul Cp).const_add S0))).add_const B)).const_sub (log (gm * s8))
  rw [hder.deriv]
  field_simp
  ring

/-- The tangent to the Arrhenius plot at x meets the axis x = 0 at ln(gm·s8) plus the entropy change at the temperature of contact divided by Boltzmann's constant. -/
theorem arrhenius_tangent_intercept_eq_log_prefactor_add_entropy (x kk H0 S0 Cp T0 B s8 gm Tx Sx Hx yx : ℝ) (hx : 0 < x) (hkk : 0 < kk) (hH0 : 0 < H0)
    (hS0 : 0 < S0) (hCp : 0 < Cp) (hT0 : 0 < T0) (hB : 0 < B) (hs8 : 0 < s8) (hgm : 0 < gm)
    (eTx : Tx = 1 / (kk * x)) (eSx : Sx = S0 + Cp * log (Tx / T0))
    (eHx : Hx = H0 + Cp * (Tx - T0)) (eyx : yx = log (gm * s8) - x * (Hx - Tx * Sx + B)) :
    yx - x * deriv (fun x ↦ log (gm * s8) - x * (H0 + Cp * (1 / (kk * x) - T0) - 1 / (kk * x) * (S0 + Cp * log (1 / (kk * x) / T0)) + B)) x = log (gm * s8) + Sx / kk := by
  subst eyx eHx eSx eTx
  have hder : HasDerivAt (fun x ↦ log (gm * s8) - x * (H0 + Cp * (1 / (kk * x) - T0) - 1 / (kk * x) * (S0 + Cp * log (1 / (kk * x) / T0)) + B)) _ x :=
    ((hasDerivAt_id' _).fun_mul (((((((hasDerivAt_const _ 1).fun_div ((hasDerivAt_id' _).const_mul kk) (by positivity)).sub_const T0).const_mul Cp).const_add H0).fun_sub (((hasDerivAt_const _ 1).fun_div ((hasDerivAt_id' _).const_mul kk) (by positivity)).fun_mul ((((((hasDerivAt_const _ 1).fun_div ((hasDerivAt_id' _).const_mul kk) (by positivity)).div_const T0).log (by positivity)).const_mul Cp).const_add S0))).add_const B)).const_sub (log (gm * s8))
  rw [hder.deriv]
  field_simp
  ring

end LocalSlopeAndTangentInterceptOf
